import Mathlib

/-!
# Algebraic steps toward Buckingham's formula for vibrational solvent shifts

A diatomic molecule vibrates without rotating in a frozen solvent. Let y = (r − rₑ)/rₑ be the relative stretch of the bond length r from its equilibrium value rₑ. The free potential is ½·Ks·y²(1 + a₁y + …), where Ks is the harmonic stiffness, an energy, and a₁ is the cubic Dunham coefficient. The solvent adds an energy U, and P is dU/dy at y = 0. Write y = λX, where X = b + b† is the sum of the harmonic ladder operators, λ² = ħΩ/(2Ks), and Ω is the harmonic angular frequency. The vibrational quantum number v is treated as a real number. The matrix elements of X and X² and second-order perturbation theory are taken as given.
-/

open Real

namespace AlgebraicStepsTowardBuckinghamSFormula

/-- For positive Ks and P, the harmonic potential ½·Ks·y² plus the linear solvent term P·y is a parabola of the same stiffness, centred at y = −P/Ks and lowered by P²/(2Ks). -/
theorem linear_term_displaces_and_lowers_harmonic_well (Ks P y : ℝ) (hKs : 0 < Ks) (hP : 0 < P) :
    Ks * y ^ 2 / 2 + P * y = Ks * (y + P / Ks) ^ 2 / 2 - P ^ 2 / (2 * Ks) := by
  field_simp
  ring

/-- The two contributions to ⟨v+1|X·X²|v⟩, namely √(v+1)·(2v+1) through state v and (v+2)·√(v+1) through state v+2, add up to 3(√(v+1))³. -/
theorem cubic_matrix_element_contributions_sum (v : ℝ) :
    √(v + 1) * (2 * v + 1) + (v + 2) * √(v + 1) = 3 * (√(v + 1)) ^ 3 := by
  grind

/-- In units of a₁λ²P, the second-order cross term of the linear solvent term and the cubic anharmonicity has the contributions 3v²/2 from state v−1 and −3(v+1)²/2 from state v+1. Their sum equals −3(v + ½). -/
theorem second_order_cross_term_linear_in_v (v : ℝ) :
    (3 * v ^ 2 - 3 * (v + 1) ^ 2) / 2 = (-3) * (v + 1 / 2) := by
  ring

end AlgebraicStepsTowardBuckinghamSFormula
